import Mathlib

/-!
# Coulomb derivatives and a force kernel for the electrostatic force on a nucleus

Clamped point nuclei and electrons interact by Coulomb's law, in atomic units. Nucleus A, of charge ZA, sits at (ax, 0, 0). The point (x, y, z) is an electron's position in the first theorem and that of nucleus B, of charge ZB, in the second.

The third theorem concerns H₂⁺. With R the proton separation and r_A, r_B the electron's distances from the protons, xi = (r_A + r_B)/R and eta = (r_A − r_B)/R are prolate spheroidal coordinates. The kernel wk is the electron's axial pull on proton B, counted positive away from A, multiplied by (R²/4)(xi² − eta²). Its expression wk = (xi·eta − 1)(xi + eta)/(xi − eta)² is a premise.

The theorems assume that x, y, z, ax, ZA, ZB, xi and eta are positive and that the denominators are nonzero.
-/

open Real

namespace CoulombDerivativesAndAForceKernel

/-- The derivative of the inverse electron–nucleus distance 1/d with respect to the nuclear coordinate ax is (x − ax)/d³, where d = √((x − ax)² + y² + z²). -/
theorem inverse_distance_derivative_in_nuclear_coordinate (x y z ax : ℝ) (hx : 0 < x) (hy : 0 < y) (hz : 0 < z) (hax : 0 < ax)
    (hne : √((x - ax) ^ 2 + y ^ 2 + z ^ 2) ≠ 0)
    (hne1 : (√((x - ax) ^ 2 + y ^ 2 + z ^ 2)) ^ 3 ≠ 0) :
    deriv (fun ax ↦ 1 / √((x - ax) ^ 2 + y ^ 2 + z ^ 2)) ax = (x - ax) / (√((x - ax) ^ 2 + y ^ 2 + z ^ 2)) ^ 3 := by
  have hder : HasDerivAt (fun ax ↦ 1 / √((x - ax) ^ 2 + y ^ 2 + z ^ 2)) _ ax :=
    (hasDerivAt_const _ 1).fun_div ((((((hasDerivAt_id' _).const_sub x).fun_pow 2).add_const (y ^ 2)).add_const (z ^ 2)).sqrt (by positivity)) hne
  rw [hder.deriv]
  ring

/-- The negative derivative of the repulsion energy ZA·ZB/d of two nuclei with respect to ax is ZA·ZB·(ax − x)/d³, the x component of the Coulomb force of B on A. Here d = √((ax − x)² + y² + z²) is their distance. -/
theorem neg_derivative_of_nuclear_repulsion_eq_coulomb_force (x y z ax ZA ZB : ℝ) (hx : 0 < x) (hy : 0 < y) (hz : 0 < z) (hax : 0 < ax) (hZA : 0 < ZA)
    (hZB : 0 < ZB) (hne : √((ax - x) ^ 2 + y ^ 2 + z ^ 2) ≠ 0)
    (hne1 : (√((ax - x) ^ 2 + y ^ 2 + z ^ 2)) ^ 3 ≠ 0) :
    -deriv (fun ax ↦ ZA * ZB / √((ax - x) ^ 2 + y ^ 2 + z ^ 2)) ax = ZA * ZB * (ax - x) / (√((ax - x) ^ 2 + y ^ 2 + z ^ 2)) ^ 3 := by
  have hder : HasDerivAt (fun ax ↦ ZA * ZB / √((ax - x) ^ 2 + y ^ 2 + z ^ 2)) _ ax :=
    (hasDerivAt_const _ (ZA * ZB)).fun_div ((((((hasDerivAt_id' _).sub_const x).fun_pow 2).add_const (y ^ 2)).add_const (z ^ 2)).sqrt (by positivity)) hne
  rw [hder.deriv]
  ring

/-- The force kernel wk = (xi·eta − 1)(xi + eta)/(xi − eta)² has the partial fraction decomposition xi − (3·xi² − 1)/(xi − eta) + 2·xi·(xi² − 1)/(xi − eta)² in eta. -/
theorem spheroidal_force_kernel_partial_fractions (xi eta wk : ℝ) (hxi : 0 < xi) (heta : 0 < eta) (hne : (xi - eta) ^ 2 ≠ 0)
    (hne1 : xi - eta ≠ 0) (ewk : wk = (xi * eta - 1) * (xi + eta) / (xi - eta) ^ 2) :
    wk = xi - (3 * xi ^ 2 - 1) / (xi - eta) + 2 * xi * (xi ^ 2 - 1) / (xi - eta) ^ 2 := by
  subst ewk
  field_simp
  ring

end CoulombDerivativesAndAForceKernel
